import Mathlib

/-!
# Static screening in a two-dimensional electron sheet

An electron sheet of zero thickness at zero temperature, with an isotropic parabolic band, lies in a medium of uniform permittivity ε and screens a static charged impurity in linear response. q is the magnitude of the in-plane wave vector, at most twice the Fermi wave vector.

The response contains an integral over the angle ϑ between the electron wave vector, of magnitude k, and the wave vector of the potential. For k > q/2, t = tan(ϑ/2) and x = √((2k + q)/(2k − q)) bring the integrand to the form 1/(x² − t²), up to a constant factor.

A0 is the Fourier component at q of the bare potential energy in the sheet, taken as positive. B = e²D/(2ε) is the screening wave vector, with e the elementary charge and D the density of states per area at the Fermi energy.
-/

open Real

namespace StaticScreeningInATwoDimensional

/-- The derivative of ln|(x + t)/(x − t)|/(2x) with respect to t is 1/(x² − t²), the form of the angular integrand in the static response. This holds for positive t on either side of the pole at t = x. -/
theorem deriv_angular_antiderivative_static_response (t x : ℝ) (ht : 0 < t) (hx : 0 < x) (hne : x - t ≠ 0) (hne1 : x ^ 2 - t ^ 2 ≠ 0) :
    deriv (fun t ↦ log ((x + t) / (x - t)) / (2 * x)) t = 1 / (x ^ 2 - t ^ 2) := by
  have hder : HasDerivAt (fun t ↦ log ((x + t) / (x - t)) / (2 * x)) _ t :=
    ((((hasDerivAt_id' _).const_add x).fun_div ((hasDerivAt_id' _).const_sub x) hne).log (by positivity)).div_const (2 * x)
  rw [hder.deriv]
  field_simp
  ring

/-- The screened potential energy A0·q/(q + B) equals the bare one, A0, minus B/q times the screened potential energy itself. -/
theorem screened_potential_satisfies_self_consistency (q A0 B : ℝ) (hq : 0 < q) (hA0 : 0 < A0) (hB : 0 < B) :
    A0 * q / (q + B) = A0 - B / q * (A0 * q / (q + B)) := by
  field_simp
  ring

end StaticScreeningInATwoDimensional
